import Mathlib

/-!
# Power-law exponents in electron energy-loss spectra

Fast electrons lose energy E by exciting inner-shell electrons in a thin sample, and the cross-section dσ/dE has the local exponent r = −d ln(dσ/dE)/d ln E. Scattering is single, at small angles and in the dipole region, and is collected from angle 0 to β under parallel illumination. Here x = β²/θ², where θ = E/(γmv²) for an electron of mass m, speed v and Lorentz factor γ. The finite collection angle contributes the term g = 2x/[(1 + x) ln(1 + x)] to r.

The exponent is estimated from a recorded spectrum as 2 ln(I₁/I₂)/ln(e2/e1). The energy window runs from e1 to e2 and is split at its midpoint mid; I₁ and I₂ are the intensities integrated over the lower and upper halves. For a spectrum proportional to E⁻², they are proportional to 1/e1 − 1/mid and 1/mid − 1/e2.
-/

open Real

namespace PowerLawExponentsInElectronEnergy

/-- For x > 0, the derivative of 2/g = (1 + x) ln(1 + x)/x with respect to x is [x − ln(1 + x)]/x². -/
theorem deriv_two_div_collection_angle_term (x : ℝ) (hx : 0 < x) :
    deriv (fun x ↦ (1 + x) * log (1 + x) / x) x = (x - log (1 + x)) / x ^ 2 := by
  have hder : HasDerivAt (fun x ↦ (1 + x) * log (1 + x) / x) _ x :=
    (((hasDerivAt_id' _).const_add 1).fun_mul (((hasDerivAt_id' _).const_add 1).log (by positivity))).fun_div (hasDerivAt_id' _) (by positivity)
  rw [hder.deriv]
  field_simp
  ring

/-- For a spectrum proportional to E⁻², the exponent estimated from the two halves of the energy window is exactly 2. -/
theorem two_window_estimate_eq_two_for_inverse_square_spectrum (e1 e2 mid : ℝ) (he1 : 0 < e1) (he2 : 0 < e2) (hne : log (e2 / e1) ≠ 0)
    (hne1 : 1 / mid - 1 / e2 ≠ 0) (emid : mid = (e1 + e2) / 2) :
    2 * log ((1 / e1 - 1 / mid) / (1 / mid - 1 / e2)) / log (e2 / e1) = 2 := by
  subst emid
  grind

end PowerLawExponentsInElectronEnergy
